import Mathlib

/-!
# Slope and extrapolation error of the DRAM retention tail

A DRAM array is left without refresh, and the retention time tᵢ of each cell that fails before the end t₀ of a test window is recorded. Failure counts in separate time intervals are independent Poisson numbers, and the mean number of failures below a time t is m (t/t₀)^q. Here m is the mean count below t₀ and q is the exponent of the power law, its slope on logarithmic axes. The observed number of failures below t₀ is kk, and S is the sum of ln(t₀/tᵢ) over these failures. Up to a term free of m and q, the log-likelihood is −m + kk ln m + kk ln q − q S. For extrapolation to a time t < t₀, Lg = ln(t₀/t), so the logarithm of the mean count below t is ln m − q Lg. To leading order, the slope estimate has the variance q²/m, and its covariance with the count is neglected.
-/

open Real

namespace SlopeAndExtrapolationErrorOfThe

/-- For any fixed slope q, the derivative of the log-likelihood with respect to the mean count m is zero where m equals the observed number of failures kk. -/
theorem log_likelihood_stationary_at_observed_count (q kk S : ℝ) (hq : 0 < q) (hkk : 0 < kk) (hS : 0 < S) :
    deriv (fun m ↦ (-m) + kk * log m + kk * log q - q * S) kk = 0 := by
  have hder : HasDerivAt (fun m ↦ (-m) + kk * log m + kk * log q - q * S) _ kk :=
    (((hasDerivAt_id' _).fun_neg.fun_add (((hasDerivAt_id' _).log (by positivity)).const_mul kk)).add_const (kk * log q)).sub_const (q * S)
  rw [hder.deriv]
  field_simp
  ring

/-- For any fixed mean count m, the derivative of the log-likelihood with respect to the slope q is zero at q = kk/S. -/
theorem log_likelihood_stationary_at_slope_estimate (m kk S : ℝ) (hm : 0 < m) (hkk : 0 < kk) (hS : 0 < S) :
    deriv (fun q ↦ (-m) + kk * log m + kk * log q - q * S) (kk / S) = 0 := by
  have hder : HasDerivAt (fun q ↦ (-m) + kk * log m + kk * log q - q * S) _ (kk / S) :=
    ((((hasDerivAt_id' _).log (by positivity)).const_mul kk).const_add ((-m) + kk * log m)).fun_sub ((hasDerivAt_id' _).mul_const S)
  rw [hder.deriv]
  field_simp
  ring

/-- Linear error propagation through ln m − q Lg, with the variance m for the count and q²/m for the slope and no covariance, gives the variance (1 + (q Lg)²)/m. -/
theorem linearized_variance_of_log_extrapolated_mean (q m Lg : ℝ) (hq : 0 < q) (hm : 0 < m) (hLg : 0 < Lg) :
    (deriv (fun m ↦ log m - q * Lg) m) ^ 2 * m + (deriv (fun q ↦ log m - q * Lg) q) ^ 2 * q ^ 2 / m = (1 + (q * Lg) ^ 2) / m := by
  have hder1 : HasDerivAt (fun m ↦ log m - q * Lg) _ m :=
    ((hasDerivAt_id' _).log (by positivity)).sub_const (q * Lg)
  have hder2 : HasDerivAt (fun q ↦ log m - q * Lg) _ q :=
    ((hasDerivAt_id' _).mul_const Lg).const_sub (log m)
  rw [hder1.deriv, hder2.deriv]
  field_simp

end SlopeAndExtrapolationErrorOfThe
